import Mathlib

/-!
# Two-electron ionisation probabilities of beryllium: correlation integral and sequential model

The two valence electrons of beryllium form a spin singlet. After a pulse, A0, A1, A2 are the probabilities that zero, one or two lie outside a sphere around the nucleus, read as Be, Be⁺, Be²⁺. They sum to one, and pa = A0 + A1/2 is half the mean number inside. The correlation integral Ia integrates n(r₁)n(r₂)(g − ½) over both positions inside the sphere (n: density, g: pair correlation function). Its expression Ia = 2·A0·A2 − A1²/2 is taken as a premise.

In a sequential rate model starting from neutral Be, z is the exposure (the time integral of the first ionisation rate) and k is the constant ratio of the second rate to the first. The Be probability is exp(−z), the Be⁺ probability is B1 = (exp(−kz) − exp(−z))/(1 − k), and al = (1 − 2k)/(2(1 − k)) is a weight.
-/

open Real

namespace TwoElectronIonisationProbabilitiesOfBeryllium

/-- The probability A0 that both electrons are inside the sphere equals the independent-electron value pa² plus half the correlation integral Ia. -/
theorem neutral_probability_eq_product_value_add_half_correlation (A0 A1 A2 Ia pa : ℝ) (hA0 : 0 < A0) (hA1 : 0 < A1) (eA2 : A2 = 1 - A0 - A1)
    (eIa : Ia = 2 * A0 * A2 - A1 ^ 2 / 2) (epa : pa = A0 + A1 / 2) :
    A0 = pa ^ 2 + Ia / 2 := by
  subst epa eIa eA2
  ring

/-- The variance of the number of electrons inside the sphere, the mean square 4·A0 + A1 minus the square of the mean 2·A0 + A1, equals the independent-electron variance 2·pa·(1 − pa) plus the correlation integral Ia. -/
theorem number_variance_eq_independent_variance_add_correlation (A0 A1 A2 Ia pa : ℝ) (hA0 : 0 < A0) (hA1 : 0 < A1) (eA2 : A2 = 1 - A0 - A1)
    (eIa : Ia = 2 * A0 * A2 - A1 ^ 2 / 2) (epa : pa = A0 + A1 / 2) :
    4 * A0 + A1 - (2 * A0 + A1) ^ 2 = 2 * pa * (1 - pa) + Ia := by
  subst epa eIa eA2
  ring

/-- For z > 0, k > 0 and k ≠ 1, the Be⁺ probability B1 of the sequential model satisfies the rate equation dB1/dz = exp(−z) − k·B1. -/
theorem singly_ionised_probability_satisfies_rate_equation (z k B1 : ℝ) (hz : 0 < z) (hk : 0 < k) (hne : 1 - k ≠ 0)
    (eB1 : B1 = (exp ((-k) * z) - exp (-z)) / (1 - k)) :
    deriv (fun z ↦ (exp ((-k) * z) - exp (-z)) / (1 - k)) z = exp (-z) - k * B1 := by
  subst eB1
  have hder : HasDerivAt (fun z ↦ (exp ((-k) * z) - exp (-z)) / (1 - k)) _ z :=
    (((hasDerivAt_id' _).const_mul (-k)).exp.fun_sub (hasDerivAt_id' _).fun_neg.exp).div_const (1 - k)
  rw [hder.deriv]
  field_simp
  ring

/-- In the sequential model with z > 0, k > 0 and k ≠ 1, half the mean number of remaining valence electrons, exp(−z) + B1/2, is the sum of exp(−z) and exp(−kz) with weights al and 1 − al. -/
theorem half_mean_number_eq_weighted_sum_of_exponentials (z k B1 al : ℝ) (hz : 0 < z) (hk : 0 < k) (hne : 1 - k ≠ 0) (hne1 : 2 * (1 - k) ≠ 0)
    (eB1 : B1 = (exp ((-k) * z) - exp (-z)) / (1 - k))
    (eal : al = (1 - 2 * k) / (2 * (1 - k))) :
    exp (-z) + B1 / 2 = al * exp (-z) + (1 - al) * exp ((-k) * z) := by
  subst eal eB1
  field_simp
  ring

/-- For k > 0 and k ≠ 1, the decay constants 1 and k of the two exponentials, weighted with al and 1 − al, sum to 1/2. -/
theorem weighted_sum_of_decay_constants_eq_half (k al : ℝ) (hk : 0 < k) (hne : 2 * (1 - k) ≠ 0) (eal : al = (1 - 2 * k) / (2 * (1 - k))) :
    al + (1 - al) * k = 1 / 2 := by
  subst eal
  grind

end TwoElectronIonisationProbabilitiesOfBeryllium
